import Mathlib

/-!
# Gaussian Average of Leakage under a Rough Silicide Interface

A silicide film with a rough lower interface lies above a flat p–n junction. The local spacing s is the junction depth minus the local silicide depth, both measured downward from the flat silicon surface before silicidation. At fixed bias and temperature, the local leakage current density is taken as proportional to exp(−s/ll), where ll is the decay length. The spacing is taken as Gaussian over the contact area, with mean mm and standard deviation ss. For the average, both the exponential law and the Gaussian are extended to all real s. The product of the Gaussian density and exp(−s/ll) is called the leakage-weighted distribution; its centre is mm − ss²/ll. X is the junction depth, which is also the largest possible spacing, since the silicide cannot end above the reference surface.
-/

open Real

namespace GaussianAverageOfLeakageUnderA

/-- The exponent of the Gaussian density times exp(−s/ll) equals the exponent of a Gaussian with the same standard deviation ss centred at mm − ss²/ll, plus the s-independent terms −mm/ll + ss²/(2 ll²). -/
theorem leakage_weighted_exponent_complete_square (s mm ss ll : ℝ) (hmm : 0 < mm) (hss : 0 < ss) (hll : 0 < ll) :
    (-(s - mm) ^ 2) / (2 * ss ^ 2) - s / ll = (-(s - mm + ss ^ 2 / ll) ^ 2) / (2 * ss ^ 2) - mm / ll + ss ^ 2 / (2 * ll ^ 2) := by
  field_simp
  ring

/-- The exponent −mm/ll + ss²/(2 ll²) of the averaged leakage equals −(a² − b²)/2. Here a = mm/ss and b = mm/ss − ss/ll are the mean spacing and the centre of the leakage-weighted distribution, each in units of the standard deviation. -/
theorem average_leakage_exponent_eq_neg_half_sq_diff (mm ss ll : ℝ) (hmm : 0 < mm) (hss : 0 < ss) (hll : 0 < ll) :
    (-mm) / ll + ss ^ 2 / (2 * ll ^ 2) = (-((mm / ss) ^ 2 - (mm / ss - ss / ll) ^ 2)) / 2 := by
  field_simp
  ring

/-- Let d = (X − mm)/ss and c = d + ss/ll be the distances from the mean spacing and from the centre of the leakage-weighted distribution up to the largest spacing X, in units of the standard deviation. Then (c² − d²)/2 equals (X − mm)/ll + ss²/(2 ll²). -/
theorem half_sq_diff_at_maximum_spacing (mm ss ll X : ℝ) (hmm : 0 < mm) (hss : 0 < ss) (hll : 0 < ll) (hX : 0 < X) :
    (((X - mm) / ss + ss / ll) ^ 2 - ((X - mm) / ss) ^ 2) / 2 = (X - mm) / ll + ss ^ 2 / (2 * ll ^ 2) := by
  field_simp
  ring

end GaussianAverageOfLeakageUnderA
